import Mathlib

/-!
# Static dielectric function of the electron gas with a local-field factor

A homogeneous electron gas on a rigid neutralising background, at zero temperature, responds linearly to a static potential of wave number q > 0. With Coulomb interaction v = e²/(ε₀q²) and density response χ, the static dielectric function εₛ obeys 1/εₛ = 1 + vχ. Qs is −vχ₀, where χ₀ is the static Lindhard response of free electrons. Gs is the static local-field factor, defined by 1/χ = 1/χ₀ − v(1 − Gs), so that 1/(vχ) = −1/Qs − (1 − Gs). The Kramers–Kronig relation and the f-sum rule give 1/εₛ = 1 − ωₚ²/Ω². Here ωₚ is the plasma frequency, and 1/Ω² is the mean of 1/ω² over positive frequencies ω, weighted by ω times the loss function −Im(1/ε). These relations are premises; the theorems are algebraic steps from them, assuming Qs > 0, Gs > 0 and nonzero denominators.
-/

open Real

namespace StaticDielectricFunctionOfTheElectron

/-- The static dielectric function εₛ = 1/(1 + vχ), with 1/(vχ) = −1/Qs − (1 − Gs), equals 1 + Qs/(1 − Gs·Qs). -/
theorem static_dielectric_function_with_local_field (Qs Gs : ℝ) (hQs : 0 < Qs) (hGs : 0 < Gs) (hne : 1 + 1 / ((-1) / Qs - (1 - Gs)) ≠ 0)
    (hne1 : (-1) / Qs - (1 - Gs) ≠ 0) (hne2 : 1 - Gs * Qs ≠ 0) :
    1 / (1 + 1 / ((-1) / Qs - (1 - Gs))) = 1 + Qs / (1 - Gs * Qs) := by
  grind

/-- With εₛ = 1 + Qs/(1 − Gs·Qs), the quantity 1/(1 − 1/εₛ), which is the squared frequency ratio Ω²/ωₚ², equals 1 − Gs + 1/Qs. -/
theorem squared_mean_to_plasma_frequency_ratio (Qs Gs : ℝ) (hQs : 0 < Qs) (hGs : 0 < Gs) (hne : 1 - 1 / (1 + Qs / (1 - Gs * Qs)) ≠ 0)
    (hne1 : 1 + Qs / (1 - Gs * Qs) ≠ 0) (hne2 : 1 - Gs * Qs ≠ 0) :
    1 / (1 - 1 / (1 + Qs / (1 - Gs * Qs))) = 1 - Gs + 1 / Qs := by
  grind

end StaticDielectricFunctionOfTheElectron
